import Mathlib

/-!
# Slope of the nucleation barrier for a metal cap and a one-layer island on an electrode

Metal nucleates on an inert electrode. Each deposited atom lowers the free energy by X = ze|η| (ion charge ze, overpotential η). The atom number N is continuous, and interfacial and edge energies are independent of X and nucleus size.

For a spherical cap, g is the isotropic metal–electrolyte interfacial energy, w the atomic volume, and q = (2 + cos θ)(1 − cos θ)²/4 the shape factor for contact angle θ. Neglecting elastic and rim energy, the formation free energy −NX + (36πq)^(1/3)·g·(wN)^(2/3) has its maximum, the barrier 16πg³w²q/(3X²), at the critical atom number ncs = 32πg³w²q/(3X³).

For a one-layer island of fixed shape, with zero net face energy and edge energy b√N, the formation free energy −NX + b√N has its maximum b²/(4X) at N = b²/(4X²).

The theorems take these expressions for the barriers and critical atom numbers as given.
-/

open Real

namespace SlopeOfTheNucleationBarrierFor

/-- For a cap with positive g, w, q and X, minus the derivative of the barrier 16πg³w²q/(3X²) with respect to X, at fixed g, w and q, equals the critical atom number ncs. -/
theorem cap_barrier_slope_eq_neg_critical_atom_number (g w q X ncs : ℝ) (hg : 0 < g) (hw : 0 < w) (hq : 0 < q) (hX : 0 < X)
    (encs : ncs = 32 * π * g ^ 3 * w ^ 2 * q / (3 * X ^ 3)) :
    -deriv (fun X ↦ 16 * π * g ^ 3 * w ^ 2 * q / (3 * X ^ 2)) X = ncs := by
  subst encs
  have hder : HasDerivAt (fun X ↦ 16 * π * g ^ 3 * w ^ 2 * q / (3 * X ^ 2)) _ X :=
    (hasDerivAt_const _ (16 * π * g ^ 3 * w ^ 2 * q)).fun_div (((hasDerivAt_id' _).fun_pow 2).const_mul 3) (by positivity)
  rw [hder.deriv]
  field_simp
  ring

/-- For a one-layer island with positive b and X, minus the derivative of the barrier b²/(4X) with respect to X, at fixed b, equals the critical atom number b²/(4X²). -/
theorem island_barrier_slope_eq_neg_critical_atom_number (X b : ℝ) (hX : 0 < X) (hb : 0 < b) :
    -deriv (fun X ↦ b ^ 2 / (4 * X)) X = b ^ 2 / (4 * X ^ 2) := by
  have hder : HasDerivAt (fun X ↦ b ^ 2 / (4 * X)) _ X :=
    (hasDerivAt_const _ (b ^ 2)).fun_div ((hasDerivAt_id' _).const_mul 4) (by positivity)
  rw [hder.deriv]
  ring

end SlopeOfTheNucleationBarrierFor
